import Mathlib

/-!
# Linear response of the electron occupation to an oscillating field

Electrons in a crystal band are driven by a uniform electric field of angular frequency ω and relax with one constant relaxation time τ. To first order in the field, the Boltzmann equation for the change f₁ of the occupation is f₁ + τ ∂f₁/∂t = (eτ/ħ) E(t) ∂f₀/∂k, with e > 0 the elementary charge, f₀ the equilibrium occupation and k the wavevector component along the field.

Here x = ωτ is positive and ph = ωt is the phase, so τ ∂/∂t becomes x times the derivative with respect to ph. For a field E₀ cos ph, gc is f₁ divided by (eτ/ħ) E₀ ∂f₀/∂k. For a field −E₀ sin ph, gs is f₁ divided by the same factor.
-/

open Real

namespace LinearResponseOfTheElectronOccupation

/-- For a field proportional to cos ωt, the scaled occupation change (cos ωt + ωτ sin ωt)/(1 + ω²τ²) satisfies the first-order Boltzmann equation. -/
theorem cosine_field_response_satisfies_boltzmann_equation (x ph gc : ℝ) (hx : 0 < x) (egc : gc = (cos ph + x * sin ph) / (1 + x ^ 2)) :
    gc + x * deriv (fun ph ↦ (cos ph + x * sin ph) / (1 + x ^ 2)) ph = cos ph := by
  subst egc
  have hder : HasDerivAt (fun ph ↦ (cos ph + x * sin ph) / (1 + x ^ 2)) _ ph :=
    ((hasDerivAt_id' _).cos.fun_add ((hasDerivAt_id' _).sin.const_mul x)).div_const (1 + x ^ 2)
  rw [hder.deriv]
  field_simp
  ring

/-- For a field proportional to −sin ωt, the scaled occupation change (−sin ωt + ωτ cos ωt)/(1 + ω²τ²) satisfies the first-order Boltzmann equation. -/
theorem negative_sine_field_response_satisfies_boltzmann_equation (x ph gs : ℝ) (hx : 0 < x) (egs : gs = ((-sin ph) + x * cos ph) / (1 + x ^ 2)) :
    gs + x * deriv (fun ph ↦ ((-sin ph) + x * cos ph) / (1 + x ^ 2)) ph = -sin ph := by
  subst egs
  have hder : HasDerivAt (fun ph ↦ ((-sin ph) + x * cos ph) / (1 + x ^ 2)) _ ph :=
    ((hasDerivAt_id' _).sin.fun_neg.fun_add ((hasDerivAt_id' _).cos.const_mul x)).div_const (1 + x ^ 2)
  rw [hder.deriv]
  field_simp
  ring

end LinearResponseOfTheElectronOccupation
